import Mathlib

/-!
# Three-body correction to the third virial coefficient: hard spheres with an Axilrod–Teller tail

A classical gas has pair energies uᵢⱼ and a non-additive three-body energy u₁₂₃; β = 1/(kT). The Mayer functions fa, fb, fc are exp(−βuᵢⱼ)−1 for the pairs 12, 13, 23, and ft is exp(−βu₁₂₃)−1. The three-body correction to the third virial coefficient integrates −ft/3, weighted by the pair Boltzmann factors, over two particles' positions. Within −ft/3, x stands for β and w for u₁₂₃.

For hard spheres with an Axilrod–Teller tail, u₁₂₃ is proportional to g/(r₁₂r₁₃r₂₃)³, where g = 1+3cosθ₁cosθ₂cosθ₃, for a triangle with sides rᵢⱼ and interior angles θᵢ. The variables s and t are the middle and longest sides divided by the shortest; gst is g expressed through them by the law of cosines. The first-order correction involves integrating g/(s²t²) over s ≤ t ≤ s+1, then over s ≥ 1. Finally, p = 1/s, q = t−s, and gq is g in these variables.
-/

open Real

namespace ThreeBodyCorrectionToTheThird

/-- The integrand of the third cluster coefficient, (1+fa)(1+fb)(1+fc)(1+ft) − (1+fa) − (1+fb) − (1+fc) + 2, is the sum of three two-bond chains, the triangle fa·fb·fc, and ft weighted by the three pair Boltzmann factors. The identity is stated for positive values of the Mayer functions. -/
theorem three_particle_cluster_integrand_in_mayer_functions (fa fb fc ft : ℝ) (hfa : 0 < fa) (hfb : 0 < fb) (hfc : 0 < fc) (hft : 0 < ft) :
    (1 + fa) * (1 + fb) * (1 + fc) * (1 + ft) - (1 + fa) - (1 + fb) - (1 + fc) + 2 = fa * fb + fa * fc + fb * fc + fa * fb * fc + (1 + fa) * (1 + fb) * (1 + fc) * ft := by
  ring

/-- For a positive three-body energy w, the factor −(exp(−xw) − 1)/3 has derivative w/3 with respect to the inverse temperature x at x = 0. -/
theorem three_body_factor_slope_at_zero_beta (w : ℝ) (hw : 0 < w) :
    deriv (fun x ↦ (-(exp ((-x) * w) - 1)) / 3) 0 = w / 3 := by
  have hder : HasDerivAt (fun x ↦ (-(exp ((-x) * w) - 1)) / 3) _ 0 :=
    (((hasDerivAt_id' _).fun_neg.mul_const w).exp.sub_const 1).fun_neg.div_const 3
  rw [hder.deriv]
  norm_num

/-- For three particles on a line, t = s + 1, the Axilrod–Teller angular factor g equals −2. -/
theorem angular_factor_eq_neg_two_for_collinear_triple (s : ℝ) (hs : 0 < s) :
    1 + 3 * (s ^ 2 + (s + 1) ^ 2 - 1) * (1 + (s + 1) ^ 2 - s ^ 2) * (1 + s ^ 2 - (s + 1) ^ 2) / (8 * s ^ 2 * (s + 1) ^ 2) = -2 := by
  field_simp
  ring

/-- For positive p and q, substituting s = 1/p and t = 1/p + q into the angular factor g gives 1 + 3(1 + (1+pq)² − p²)(p + 2q + pq²)(p − 2q − pq²)/(8(1+pq)²). -/
theorem angular_factor_in_inverse_side_ratio_and_side_difference (p q gq : ℝ) (hp : 0 < p) (hq : 0 < q)
    (egq : gq = 1 + 3 * (1 + (1 + p * q) ^ 2 - p ^ 2) * (p + 2 * q + p * q ^ 2) * (p - 2 * q - p * q ^ 2) / (8 * (1 + p * q) ^ 2)) :
    1 + 3 * ((1 / p) ^ 2 + (1 / p + q) ^ 2 - 1) * (1 + (1 / p + q) ^ 2 - (1 / p) ^ 2) * (1 + (1 / p) ^ 2 - (1 / p + q) ^ 2) / (8 * (1 / p) ^ 2 * (1 / p + q) ^ 2) = gq := by
  subst egq
  field_simp
  ring

/-- The product of the three law-of-cosines numerators in g expands to −t⁶ + (s²+1)t⁴ + (s²−1)²t² − (s²−1)²(s²+1). -/
theorem cosine_numerator_product_expansion (s t : ℝ) (hs : 0 < s) (ht : 0 < t) :
    (s ^ 2 + t ^ 2 - 1) * (1 + t ^ 2 - s ^ 2) * (1 + s ^ 2 - t ^ 2) = (-t ^ 6) + (s ^ 2 + 1) * t ^ 4 + (s ^ 2 - 1) ^ 2 * t ^ 2 - (s ^ 2 - 1) ^ 2 * (s ^ 2 + 1) := by
  ring

/-- The first-order integrand g/(s²t²) equals [−3t² + 3(s²+1) + (3s⁴+2s²+3)/t² − 3(s²−1)²(s²+1)/t⁴]/(8s⁴). -/
theorem first_order_shape_integrand_in_powers_of_t (s t gst : ℝ) (hs : 0 < s) (ht : 0 < t)
    (egst : gst = 1 + 3 * (s ^ 2 + t ^ 2 - 1) * (1 + t ^ 2 - s ^ 2) * (1 + s ^ 2 - t ^ 2) / (8 * s ^ 2 * t ^ 2)) :
    gst / (s ^ 2 * t ^ 2) = ((-3) * t ^ 2 + 3 * (s ^ 2 + 1) + (3 * s ^ 4 + 2 * s ^ 2 + 3) / t ^ 2 - 3 * (s ^ 2 - 1) ^ 2 * (s ^ 2 + 1) / t ^ 4) / (8 * s ^ 4) := by
  subst egst
  field_simp
  ring

/-- At the upper integration limit t = s + 1, the terms −t³ + 3(s²+1)t add up to 2(s³+1). -/
theorem positive_power_terms_at_collinear_limit (s : ℝ) (hs : 0 < s) :
    (-(s + 1) ^ 3) + 3 * (s ^ 2 + 1) * (s + 1) = 2 * (s ^ 3 + 1) := by
  ring

/-- At the upper integration limit t = s + 1, the terms −(3s⁴+2s²+3)/t + (s²−1)²(s²+1)/t³ add up to −2(s³+1). -/
theorem negative_power_terms_at_collinear_limit (s : ℝ) (hs : 0 < s) :
    (-(3 * s ^ 4 + 2 * s ^ 2 + 3)) / (s + 1) + (s ^ 2 - 1) ^ 2 * (s ^ 2 + 1) / (s + 1) ^ 3 = (-2) * (s ^ 3 + 1) := by
  field_simp
  ring

/-- The expression G(s,t) = [−t³ + 3(s²+1)t − (3s⁴+2s²+3)/t + (s²−1)²(s²+1)/t³]/(8s⁴), used as the antiderivative of g/(s²t²) in t, satisfies G(s,s+1) − G(s,s) = (4s²−1)/(8s⁷) for s > 0. -/
theorem shape_antiderivative_difference_between_limits (s : ℝ) (hs : 0 < s) :
    ((-(s + 1) ^ 3) + 3 * (s ^ 2 + 1) * (s + 1) - (3 * s ^ 4 + 2 * s ^ 2 + 3) / (s + 1) + (s ^ 2 - 1) ^ 2 * (s ^ 2 + 1) / (s + 1) ^ 3) / (8 * s ^ 4) - ((-s ^ 3) + 3 * (s ^ 2 + 1) * s - (3 * s ^ 4 + 2 * s ^ 2 + 3) / s + (s ^ 2 - 1) ^ 2 * (s ^ 2 + 1) / s ^ 3) / (8 * s ^ 4) = (4 * s ^ 2 - 1) / (8 * s ^ 7) := by
  field_simp
  ring

end ThreeBodyCorrectionToTheThird
